import Mathlib

/-!
# Sensor response to a nitrogen trifluoride leak in a ventilated gas box

From time t = 0, NF₃ leaks at the constant volume rate g into a well-mixed box of free volume v, initially holding clean air. The total exhaust flow is q. Pressure and temperature are constant, the gases are ideal, and NF₃ neither reacts nor sticks to the walls. Its mole fraction x obeys the balance v·dx/dt = g − q·x with x(0) = 0.

The ventilation time is a = v/q. A linear sensor with time constant b gives a reading c that follows the first-order lag b·dc/dt = x − c with c(0) = 0. The normalized reading, c divided by g/q, is written f(t) = 1 − (a·exp(−t/a) − b·exp(−t/b))/(a − b). The quantities t, g, q, v, a and b are positive, a ≠ b, and derivatives are taken with respect to the time t.
-/

open Real

namespace SensorResponseToANitrogenTrifluoride

/-- The mole fraction x(t) = (g/q)·(1 − exp(−q·t/v)) satisfies the balance v·dx/dt = g − q·x between leak and exhaust. -/
theorem mole_fraction_satisfies_box_balance (t g q v : ℝ) (ht : 0 < t) (hg : 0 < g) (hq : 0 < q) (hv : 0 < v) :
    v * deriv (fun t ↦ g / q * (1 - exp ((-q) * t / v))) t = g - q * (g / q) * (1 - exp ((-q) * t / v)) := by
  have hder : HasDerivAt (fun t ↦ g / q * (1 - exp ((-q) * t / v))) _ t :=
    ((((hasDerivAt_id' _).const_mul (-q)).div_const v).exp.const_sub 1).const_mul (g / q)
  rw [hder.deriv]
  field_simp
  ring

/-- The difference of the two contributions to the sensor response, 1 − exp(−t/b) and a·(exp(−t/a) − exp(−t/b))/(a − b), equals the normalized reading f(t). -/
theorem lag_terms_combine_to_normalized_reading (t a b : ℝ) (ht : 0 < t) (ha : 0 < a) (hb : 0 < b) (hne : a - b ≠ 0) :
    1 - exp ((-t) / b) - a * (exp ((-t) / a) - exp ((-t) / b)) / (a - b) = 1 - (a * exp ((-t) / a) - b * exp ((-t) / b)) / (a - b) := by
  field_simp
  ring

/-- The normalized reading satisfies the first-order lag equation b·df/dt + f = 1 − exp(−t/a), whose right side is the mole fraction in the box divided by g/q. -/
theorem normalized_reading_satisfies_sensor_lag_equation (t a b : ℝ) (ht : 0 < t) (ha : 0 < a) (hb : 0 < b) (hne : a - b ≠ 0) :
    b * deriv (fun t ↦ 1 - (a * exp ((-t) / a) - b * exp ((-t) / b)) / (a - b)) t + 1 - (a * exp ((-t) / a) - b * exp ((-t) / b)) / (a - b) = 1 - exp ((-t) / a) := by
  have hder : HasDerivAt (fun t ↦ 1 - (a * exp ((-t) / a) - b * exp ((-t) / b)) / (a - b)) _ t :=
    (((((hasDerivAt_id' _).fun_neg.div_const a).exp.const_mul a).fun_sub (((hasDerivAt_id' _).fun_neg.div_const b).exp.const_mul b)).div_const (a - b)).const_sub 1
  rw [hder.deriv]
  field_simp
  ring

/-- The normalized reading changes at the rate df/dt = (exp(−t/a) − exp(−t/b))/(a − b). -/
theorem rate_of_change_of_normalized_reading (t a b : ℝ) (ht : 0 < t) (ha : 0 < a) (hb : 0 < b) (hne : a - b ≠ 0) :
    deriv (fun t ↦ 1 - (a * exp ((-t) / a) - b * exp ((-t) / b)) / (a - b)) t = (exp ((-t) / a) - exp ((-t) / b)) / (a - b) := by
  have hder : HasDerivAt (fun t ↦ 1 - (a * exp ((-t) / a) - b * exp ((-t) / b)) / (a - b)) _ t :=
    (((((hasDerivAt_id' _).fun_neg.div_const a).exp.const_mul a).fun_sub (((hasDerivAt_id' _).fun_neg.div_const b).exp.const_mul b)).div_const (a - b)).const_sub 1
  rw [hder.deriv]
  field_simp
  ring

end SensorResponseToANitrogenTrifluoride
